import Mathlib

/-!
# Dependence of the orthoborate vibrations on the boron mass

The orthoborate ion BO₃³⁻ is modelled as a free planar D₃ₕ unit with a harmonic, mass-independent force field. In Wilson's method the eigenvalues of GF are λ = (2πcν̃)², with ν̃ the wavenumber. Two expressions are taken as given. The out-of-plane mode has λ₂ = ah·(mx + my/3). The 2×2 block of G for the degenerate E′ modes has determinant dGs = 3·my·(my + 3·mx)/rs², and their eigenvalues satisfy λ₃λ₄ = dGs·det F, with F the E′ force-constant block.

Here mx and my are the reciprocal masses of boron and of one oxygen atom, rs is the equilibrium B–O bond length, and ah is the force constant of the pyramid height h, which contributes ½·ah·h² to the potential. All four are positive. The symbol w2s stands for 3·mx/(my + 3·mx). Derivatives are taken with respect to mx, with the other parameters fixed.
-/

open Real

namespace DependenceOfTheOrthoborateVibrationsOn

/-- The logarithmic derivative ∂ln λ₂/∂ln mx of the out-of-plane eigenvalue with respect to the reciprocal boron mass equals w2s = 3·mx/(my + 3·mx). -/
theorem out_of_plane_eigenvalue_log_derivative_in_reciprocal_boron_mass (mx my ah w2s : ℝ) (hmx : 0 < mx) (hmy : 0 < my) (hah : 0 < ah)
    (ew2s : w2s = 3 * mx / (my + 3 * mx)) :
    mx * deriv (fun mx ↦ log (ah * (mx + my / 3))) mx = w2s := by
  subst ew2s
  have hder : HasDerivAt (fun mx ↦ log (ah * (mx + my / 3))) _ mx :=
    (((hasDerivAt_id' _).add_const (my / 3)).const_mul ah).log (by positivity)
  rw [hder.deriv]
  field_simp
  ring

/-- The logarithmic derivative (mx/dGs)·∂dGs/∂mx of the determinant of the E′ block of G with respect to the reciprocal boron mass equals the same quantity, w2s = 3·mx/(my + 3·mx). -/
theorem e_prime_det_g_log_derivative_in_reciprocal_boron_mass (mx my rs dGs w2s : ℝ) (hmx : 0 < mx) (hmy : 0 < my) (hrs : 0 < rs)
    (edGs : dGs = 3 * my * (my + 3 * mx) / rs ^ 2) (ew2s : w2s = 3 * mx / (my + 3 * mx)) :
    mx * deriv (fun mx ↦ 3 * my * (my + 3 * mx) / rs ^ 2) mx / dGs = w2s := by
  subst ew2s edGs
  have hder : HasDerivAt (fun mx ↦ 3 * my * (my + 3 * mx) / rs ^ 2) _ mx :=
    ((((hasDerivAt_id' _).const_mul 3).const_add my).const_mul (3 * my)).div_const (rs ^ 2)
  rw [hder.deriv]
  field_simp

end DependenceOfTheOrthoborateVibrationsOn
